import Mathlib

/-!
# HF outgassing from an anodized wall after a finite exposure

A porous alumina coating is modelled as an initially empty half-space that takes up HF reversibly, with constant effective diffusivity Ds. Its surface concentration is held at C₀ for an exposure time tes and at zero during the following purge. The purge time ts is counted from the end of the exposure.

Adding the diffusion responses to the upward and downward concentration steps gives the following expressions, taken here as premises. The HF inventory per unit area, divided by C₀, is 2√(Ds/π)·(√(ts + tes) − √ts). The outward flux divided by C₀ is Jsym = √(Ds/π)·(1/√ts − 1/√(ts + tes)).

The reduced purge time is sg = ts/tes. The reduced flux fR = 1/√sg − 1/√(sg + 1) is the outward flux in units of C₀√(Ds/(π·tes)), the inward flux at the end of the exposure.
-/

open Real

namespace HfOutgassingFromAnAnodizedWall

/-- For positive diffusivity, exposure time and purge time, minus the derivative of the HF inventory per unit area with respect to the purge time equals the outward flux, both divided by C₀. -/
theorem inventory_loss_rate_eq_outward_flux (Ds ts tes Jsym : ℝ) (hDs : 0 < Ds) (hts : 0 < ts) (htes : 0 < tes)
    (eJsym : Jsym = √(Ds / π) * (1 / √ts - 1 / √(ts + tes))) :
    -deriv (fun ts ↦ 2 * √(Ds / π) * (√(ts + tes) - √ts)) ts = Jsym := by
  subst eJsym
  have hder : HasDerivAt (fun ts ↦ 2 * √(Ds / π) * (√(ts + tes) - √ts)) _ ts :=
    ((((hasDerivAt_id' _).add_const tes).sqrt (by positivity)).fun_sub ((hasDerivAt_id' _).sqrt (by positivity))).const_mul (2 * √(Ds / π))
  rw [hder.deriv]
  ring

/-- For a positive reduced purge time sg, the reduced flux equals 1/(√sg·√(sg + 1)·(√sg + √(sg + 1))). -/
theorem reduced_flux_as_single_fraction (sg fR : ℝ) (hsg : 0 < sg) (efR : fR = 1 / √sg - 1 / √(sg + 1)) :
    fR = 1 / (√sg * √(sg + 1) * (√sg + √(sg + 1))) := by
  subst efR
  grind

/-- For sg > 0, the derivative of the reduced flux with respect to the reduced purge time sg is −(1/(√sg)³ − 1/(√(sg + 1))³)/2. -/
theorem deriv_reduced_flux (sg : ℝ) (hsg : 0 < sg) :
    deriv (fun sg ↦ 1 / √sg - 1 / √(sg + 1)) sg = (-(1 / (√sg) ^ 3 - 1 / (√(sg + 1)) ^ 3)) / 2 := by
  have hder : HasDerivAt (fun sg ↦ 1 / √sg - 1 / √(sg + 1)) _ sg :=
    ((hasDerivAt_const _ 1).fun_div ((hasDerivAt_id' _).sqrt (by positivity)) (by positivity)).fun_sub ((hasDerivAt_const _ 1).fun_div (((hasDerivAt_id' _).add_const 1).sqrt (by positivity)) (by positivity))
  rw [hder.deriv]
  ring

end HfOutgassingFromAnAnodizedWall
